import Mathlib

/-!
# Steady-state recombination of a charged Frenkel pair

A self-interstitial and a vacancy with opposite unit charges ±q diffuse in a crystal and recombine at once when their separation r falls to the capture radius a. The defects are dilute and initially uncorrelated, diffusion is isotropic, drift obeys the Einstein relation, and the Coulomb attraction is unscreened. The length b = q²/(4πεk_BT) is the separation at which the Coulomb energy has the magnitude k_BT, with ε the permittivity of the crystal, so −b/r is the pair energy divided by k_BT. The symbol g is the steady-state pair density at separation r, divided by its uncorrelated value, and Rs = b/(1 − exp(−b/a)) is the effective capture radius. The inward flux of g through a sphere of radius r, divided by 4π and by the sum of the two diffusivities, is r²(dg/dr + g·d(−b/r)/dr).
-/

open Real

namespace SteadyStateRecombinationOfACharged

/-- For the pair density g = (1 − exp(b/r − b/a))/(1 − exp(−b/a)), the inward flux divided by 4π and the summed diffusivity equals the effective capture radius Rs, whatever the separation r. -/
theorem scaled_inward_flux_eq_effective_capture_radius (r a b Rs g : ℝ) (hr : 0 < r) (ha : 0 < a) (hb : 0 < b) (hne : 1 - exp ((-b) / a) ≠ 0)
    (eRs : Rs = b / (1 - exp ((-b) / a)))
    (eg : g = (1 - exp (b / r - b / a)) / (1 - exp ((-b) / a))) :
    r ^ 2 * (deriv (fun r ↦ (1 - exp (b / r - b / a)) / (1 - exp ((-b) / a))) r + g * deriv (fun r ↦ (-b) / r) r) = Rs := by
  subst eg eRs
  have hder1 : HasDerivAt (fun r ↦ (1 - exp (b / r - b / a)) / (1 - exp ((-b) / a))) _ r :=
    ((((hasDerivAt_const _ b).fun_div (hasDerivAt_id' _) (by positivity)).sub_const (b / a)).exp.const_sub 1).div_const (1 - exp ((-b) / a))
  have hder2 : HasDerivAt (fun r ↦ (-b) / r) _ r :=
    (hasDerivAt_const _ (-b)).fun_div (hasDerivAt_id' _) (by positivity)
  rw [hder1.deriv, hder2.deriv]
  field_simp
  ring

/-- The same pair density vanishes when the separation equals the capture radius a. -/
theorem pair_density_zero_at_capture_radius (a b : ℝ) (ha : 0 < a) (hb : 0 < b) (hne : 1 - exp ((-b) / a) ≠ 0) :
    (1 - exp (b / a - b / a)) / (1 - exp ((-b) / a)) = 0 := by
  norm_num

end SteadyStateRecombinationOfACharged
